import Mathlib

/-!
# Sensitivity of the barrier-collapse voltage in a two-layer tunnel stack

Electrons tunnel from an emitter through two charge-free dielectric layers, layer 1 lying next to the emitter. Image forces and potential drops inside the emitter are neglected. The layers have thicknesses t1, t2 and relative permittivities k1, k2. The voltage p = φ₂/q is the zero-field height φ₂ of the layer-2 conduction-band edge above the emitter Fermi level, divided by the elementary charge q. All five parameters are positive.

By continuity of the electric displacement, the drop across layer 2 divided by the drop across layer 1 is rs = k1·t2/(k2·t1). The layer-2 barrier collapses when its highest point reaches the emitter Fermi level, that is, when layer 1 carries the drop p. The total voltage is then Vs = p·(1 + rs). The theorems take this formula as a premise and give the logarithmic sensitivity (y/Vs)·∂Vs/∂y to each parameter y, with the other four held fixed.
-/

open Real

namespace SensitivityOfTheBarrierCollapseVoltage

/-- The logarithmic sensitivity of the collapse voltage Vs to the layer-2 barrier height p, expressed as a voltage, equals 1. -/
theorem collapse_voltage_log_sensitivity_to_layer2_barrier (t1 t2 k1 k2 p Vs : ℝ) (ht1 : 0 < t1) (ht2 : 0 < t2) (hk1 : 0 < k1) (hk2 : 0 < k2)
    (hp : 0 < p) (eVs : Vs = p * (1 + k1 * t2 / (k2 * t1))) :
    p * deriv (fun p ↦ p * (1 + k1 * t2 / (k2 * t1))) p / Vs = 1 := by
  subst eVs
  have hder : HasDerivAt (fun p ↦ p * (1 + k1 * t2 / (k2 * t1))) _ p :=
    (hasDerivAt_id' _).mul_const (1 + k1 * t2 / (k2 * t1))
  rw [hder.deriv]
  field_simp

/-- The logarithmic sensitivity of the collapse voltage Vs to the relative permittivity k1 of layer 1 equals rs/(1 + rs). -/
theorem collapse_voltage_log_sensitivity_to_layer1_permittivity (t1 t2 k1 k2 p Vs rs : ℝ) (ht1 : 0 < t1) (ht2 : 0 < t2) (hk1 : 0 < k1) (hk2 : 0 < k2)
    (hp : 0 < p) (eVs : Vs = p * (1 + k1 * t2 / (k2 * t1))) (ers : rs = k1 * t2 / (k2 * t1)) :
    k1 * deriv (fun k1 ↦ p * (1 + k1 * t2 / (k2 * t1))) k1 / Vs = rs / (1 + rs) := by
  subst ers eVs
  have hder : HasDerivAt (fun k1 ↦ p * (1 + k1 * t2 / (k2 * t1))) _ k1 :=
    ((((hasDerivAt_id' _).mul_const t2).div_const (k2 * t1)).const_add 1).const_mul p
  rw [hder.deriv]
  field_simp

/-- The logarithmic sensitivity of the collapse voltage Vs to the thickness t2 of layer 2 equals rs/(1 + rs). -/
theorem collapse_voltage_log_sensitivity_to_layer2_thickness (t1 t2 k1 k2 p Vs rs : ℝ) (ht1 : 0 < t1) (ht2 : 0 < t2) (hk1 : 0 < k1) (hk2 : 0 < k2)
    (hp : 0 < p) (eVs : Vs = p * (1 + k1 * t2 / (k2 * t1))) (ers : rs = k1 * t2 / (k2 * t1)) :
    t2 * deriv (fun t2 ↦ p * (1 + k1 * t2 / (k2 * t1))) t2 / Vs = rs / (1 + rs) := by
  subst ers eVs
  have hder : HasDerivAt (fun t2 ↦ p * (1 + k1 * t2 / (k2 * t1))) _ t2 :=
    ((((hasDerivAt_id' _).const_mul k1).div_const (k2 * t1)).const_add 1).const_mul p
  rw [hder.deriv]
  field_simp

/-- The logarithmic sensitivity of the collapse voltage Vs to the relative permittivity k2 of layer 2 equals −rs/(1 + rs). -/
theorem collapse_voltage_log_sensitivity_to_layer2_permittivity (t1 t2 k1 k2 p Vs rs : ℝ) (ht1 : 0 < t1) (ht2 : 0 < t2) (hk1 : 0 < k1) (hk2 : 0 < k2)
    (hp : 0 < p) (eVs : Vs = p * (1 + k1 * t2 / (k2 * t1))) (ers : rs = k1 * t2 / (k2 * t1)) :
    k2 * deriv (fun k2 ↦ p * (1 + k1 * t2 / (k2 * t1))) k2 / Vs = (-rs) / (1 + rs) := by
  subst ers eVs
  have hder : HasDerivAt (fun k2 ↦ p * (1 + k1 * t2 / (k2 * t1))) _ k2 :=
    (((hasDerivAt_const _ (k1 * t2)).fun_div ((hasDerivAt_id' _).mul_const t1) (by positivity)).const_add 1).const_mul p
  rw [hder.deriv]
  field_simp
  ring

/-- The logarithmic sensitivity of the collapse voltage Vs to the thickness t1 of layer 1 equals −rs/(1 + rs). -/
theorem collapse_voltage_log_sensitivity_to_layer1_thickness (t1 t2 k1 k2 p Vs rs : ℝ) (ht1 : 0 < t1) (ht2 : 0 < t2) (hk1 : 0 < k1) (hk2 : 0 < k2)
    (hp : 0 < p) (eVs : Vs = p * (1 + k1 * t2 / (k2 * t1))) (ers : rs = k1 * t2 / (k2 * t1)) :
    t1 * deriv (fun t1 ↦ p * (1 + k1 * t2 / (k2 * t1))) t1 / Vs = (-rs) / (1 + rs) := by
  subst ers eVs
  have hder : HasDerivAt (fun t1 ↦ p * (1 + k1 * t2 / (k2 * t1))) _ t1 :=
    (((hasDerivAt_const _ (k1 * t2)).fun_div ((hasDerivAt_id' _).const_mul k2) (by positivity)).const_add 1).const_mul p
  rw [hder.deriv]
  field_simp
  ring

end SensitivityOfTheBarrierCollapseVoltage
